import Mathlib

/-!
# Charge-state probability and covariance of a two-state ion in a target

An ion moving through a target switches between charge state 0 and the higher charge state 1. The chance of a change in the next path element depends only on the present state, and the cross sections are constant along the path.

In the first theorem, x is the path length in the target, n the number of target atoms per unit volume, sc the cross section for electron capture (1 → 0) and sl that for electron loss (0 → 1). feq is the equilibrium fraction of state 1, and Px is the probability of state 1 at x.

In the second theorem, depths are measured in units of 1/(n(sc + sl)). a is the first depth, s the distance from it to a second, deeper point, f the equilibrium fraction of state 1, and Pa the probability of state 1 at a.

In both, p is the probability of state 1 at entrance.
-/

open Real

namespace ChargeStateProbabilityAndCovarianceOf

/-- The probability of state 1 that relaxes exponentially from p to the equilibrium fraction satisfies the rate equation: its derivative with respect to path length is the gain by electron loss minus the removal by electron capture. -/
theorem state_probability_satisfies_rate_equation (x n sc sl p feq Px : ℝ) (hx : 0 < x) (hn : 0 < n) (hsc : 0 < sc) (hsl : 0 < sl)
    (hp : 0 < p) (efeq : feq = sl / (sc + sl))
    (ePx : Px = feq + (p - feq) * exp ((-n) * (sc + sl) * x)) :
    deriv (fun x ↦ sl / (sc + sl) + (p - sl / (sc + sl)) * exp ((-n) * (sc + sl) * x)) x = n * sl * (1 - Px) - n * sc * Px := by
  subst ePx efeq
  have hder : HasDerivAt (fun x ↦ sl / (sc + sl) + (p - sl / (sc + sl)) * exp ((-n) * (sc + sl) * x)) _ x :=
    (((hasDerivAt_id' _).const_mul ((-n) * (sc + sl))).exp.const_mul (p - sl / (sc + sl))).const_add (sl / (sc + sl))
  rw [hder.deriv]
  field_simp
  ring

/-- The probability of state 1 at both depths, minus the product of the probabilities of state 1 at each depth, equals Pa(1 − Pa) e^(−s). -/
theorem state_covariance_eq_variance_mul_exp (s a f p Pa : ℝ) (hs : 0 < s) (ha : 0 < a) (hf : 0 < f) (hp : 0 < p)
    (ePa : Pa = f + (p - f) * exp (-a)) :
    Pa * (f + (1 - f) * exp (-s)) - Pa * (f + (Pa - f) * exp (-s)) = Pa * (1 - Pa) * exp (-s) := by
  subst ePa
  ring

end ChargeStateProbabilityAndCovarianceOf
